import Mathlib

/-!
# Elasticity of a misfit layer relaxed by dislocations

A layer strained by misfit with its substrate relaxes by forming dislocations at the interface. Layer and substrate are linear, isotropic elastic media with shear modulus mu and Poisson ratio nu.

In the layer, e is the elastic strain along both in-plane directions, ezz = −2·nu·e/(1 − nu) the strain normal to the interface, and lame = 2·mu·nu/(1 − 2·nu) the first Lamé parameter.

For the edge component of a dislocation in an infinite body under plane strain, b is the magnitude of that component of the Burgers vector, r the distance from the line and th the polar angle from that component. The radial and hoop stresses both equal srr, srt is the shear stress, D = mu·b/(2π(1 − nu)) their prefactor, and w the elastic energy density.

In the thickness derivative, H is the layer thickness and b the magnitude of the full Burgers vector.
-/

open Real

namespace ElasticityOfAMisfitLayerRelaxed

/-- With the normal strain ezz, Hooke's law gives zero stress normal to the interface. -/
theorem normal_stress_of_layer_eq_zero (mu e nu ezz lame : ℝ) (hmu : 0 < mu) (he : 0 < e) (hnu : 0 < nu) (hne : 1 - nu ≠ 0)
    (hne1 : 1 - 2 * nu ≠ 0) (eezz : ezz = (-2) * nu * e / (1 - nu))
    (elame : lame = 2 * mu * nu / (1 - 2 * nu)) :
    2 * mu * ezz + lame * (2 * e + ezz) = 0 := by
  subst elame eezz
  field_simp
  ring

/-- With the normal strain ezz, Hooke's law gives the in-plane stress 2·mu·(1 + nu)·e/(1 − nu). -/
theorem in_plane_stress_of_layer (mu e nu ezz lame : ℝ) (hmu : 0 < mu) (he : 0 < e) (hnu : 0 < nu) (hne : 1 - nu ≠ 0)
    (hne1 : 1 - 2 * nu ≠ 0) (eezz : ezz = (-2) * nu * e / (1 - nu))
    (elame : lame = 2 * mu * nu / (1 - 2 * nu)) :
    2 * mu * e + lame * (2 * e + ezz) = 2 * mu * (1 + nu) * e / (1 - nu) := by
  subst elame eezz
  field_simp
  ring

/-- For the stresses of the edge component, the plane-strain energy density w equals D²·((1 − 2·nu)·sin²(th) + cos²(th))/(2·mu·r²). -/
theorem edge_dislocation_energy_density (mu b r nu th D srr srt w : ℝ) (hmu : 0 < mu) (hb : 0 < b) (hr : 0 < r) (hnu : 0 < nu)
    (hne : 2 * π * (1 - nu) ≠ 0) (eD : D = mu * b / (2 * π * (1 - nu)))
    (esrr : srr = (-D) * sin th / r) (esrt : srt = D * cos th / r)
    (ew : w = ((1 - nu) * (srr ^ 2 + srr ^ 2) - 2 * nu * srr * srr + 2 * srt ^ 2) / (4 * mu)) :
    w = D ^ 2 * ((1 - 2 * nu) * (sin th) ^ 2 + (cos th) ^ 2) / (2 * mu * r ^ 2) := by
  subst ew esrt esrr eD
  ring

/-- The thickness-dependent factor of the equilibrium residual strain, (ln(H/b) + 1)/H, has the derivative −ln(H/b)/H² with respect to the thickness H. -/
theorem deriv_thickness_factor_of_residual_strain (b H : ℝ) (hb : 0 < b) (hH : 0 < H) :
    deriv (fun H ↦ (log (H / b) + 1) / H) H = (-log (H / b)) / H ^ 2 := by
  have hder : HasDerivAt (fun H ↦ (log (H / b) + 1) / H) _ H :=
    ((((hasDerivAt_id' _).div_const b).log (by positivity)).add_const 1).fun_div (hasDerivAt_id' _) (by positivity)
  rw [hder.deriv]
  field_simp
  ring

end ElasticityOfAMisfitLayerRelaxed
